import Mathlib

/-!
# Algebraic steps for two two-loop graphs of Euclidean QED

Two QED graphs are treated in dimension d = 4 − 2·eps, with massless Euclidean propagators; scaleless integrals vanish.

The overlapping vacuum polarisation has external momentum q and electron momenta k₁ = k, k₂ = l, k₃ = l+q, k₄ = k+q. The symbols kk, ll, qq, kl, kq, lq are the scalar products k², l², q², k·l, k·q, l·q. The denominators are D1 = kk, D2 = ll, D3 = (l+q)², D4 = (k+q)², D5 = (k−l)². Let ⟨f⟩ be the two-loop integral of f/(D1⋯D5) divided by q²(q²/M²)^(−2·eps), with renormalisation scale M. Then bs² = ⟨q²D5⟩, vs = ⟨q²D1⟩, ws = ⟨D1D3⟩, kap = ⟨(q²)²⟩.

The electron self-energy with a vacuum-polarisation insertion is i p̂ Σ_V + m Σ_S to first order in the mass m; a hat denotes contraction with Dirac matrices. Here pp = p² and kk = k² are the squared external and photon momenta.
-/

open Real

namespace AlgebraicStepsForTwoTwoLoop

/-- For positive scalar products of k, l and q, the product X = (k₁·k₂)(k₃·k₄) equals (D1 + D2 − D5)(D3 + D4 − D5)/4. -/
theorem k1_dot_k2_mul_k3_dot_k4_in_denominators (kk ll kl kq lq qq D3 D4 D5 : ℝ) (hkk : 0 < kk) (hll : 0 < ll) (hkl : 0 < kl)
    (hkq : 0 < kq) (hlq : 0 < lq) (hqq : 0 < qq) (eD3 : D3 = ll + 2 * lq + qq)
    (eD4 : D4 = kk + 2 * kq + qq) (eD5 : D5 = kk + ll - 2 * kl) :
    kl * (kl + kq + lq + qq) = (kk + ll - D5) * (D3 + D4 - D5) / 4 := by
  subst eD5 eD4 eD3
  ring

/-- For positive scalar products of k, l and q, the product Y = (k₁·k₃)(k₂·k₄) equals (D2 + D4 − D5 − q²)(D1 + D3 − D5 − q²)/4. -/
theorem k1_dot_k3_mul_k2_dot_k4_in_denominators (kk ll kl kq lq qq D3 D4 D5 : ℝ) (hkk : 0 < kk) (hll : 0 < ll) (hkl : 0 < kl)
    (hkq : 0 < kq) (hlq : 0 < lq) (hqq : 0 < qq) (eD3 : D3 = ll + 2 * lq + qq)
    (eD4 : D4 = kk + 2 * kq + qq) (eD5 : D5 = kk + ll - 2 * kl) :
    (kl + kq) * (kl + lq) = (ll + D4 - D5 - qq) * (kk + D3 - D5 - qq) / 4 := by
  subst eD5 eD4 eD3
  ring

/-- For positive k², l², q², k·q and l·q, the product Z = (k₁·k₄)(k₂·k₃) equals (D1 + D4 − q²)(D2 + D3 − q²)/4. -/
theorem k1_dot_k4_mul_k2_dot_k3_in_denominators (kk ll kq lq qq D3 D4 : ℝ) (hkk : 0 < kk) (hll : 0 < ll) (hkq : 0 < kq) (hlq : 0 < lq)
    (hqq : 0 < qq) (eD3 : D3 = ll + 2 * lq + qq) (eD4 : D4 = kk + 2 * kq + qq) :
    (kk + kq) * (ll + lq) = (kk + D4 - qq) * (ll + D3 - qq) / 4 := by
  subst eD4 eD3
  ring

/-- Substituting 4⟨X⟩ = 2ws − bs²/2, 4⟨Y⟩ = 3bs²/2 − 4vs + kap and 4⟨Z⟩ = 2ws − 4vs + kap into the integrated Dirac trace 16(1 − eps)[eps(⟨X⟩ + ⟨Z⟩) − (2 + eps)⟨Y⟩] gives 4(1 − eps)[4·eps·ws + 8vs − (3 + 2eps)bs² − 2kap]. This is stated as an algebraic identity in five positive real variables. -/
theorem overlapping_trace_terms_collected (eps kap bs vs ws : ℝ) (heps : 0 < eps) (hkap : 0 < kap) (hbs : 0 < bs) (hvs : 0 < vs)
    (hws : 0 < ws) :
    4 * (1 - eps) * (eps * (2 * ws - bs ^ 2 / 2 + (2 * ws - 4 * vs + kap)) - (2 + eps) * (3 * bs ^ 2 / 2 - 4 * vs + kap)) = 4 * (1 - eps) * (4 * eps * ws + 8 * vs - (3 + 2 * eps) * bs ^ 2 - 2 * kap) := by
  ring

/-- With u = p + k and the u² terms dropped, the scalar products are u·p = (pp − kk)/2, k·u = (kk − pp)/2 and k·p = −(kk + pp)/2. For these values and positive eps, kk and pp, the projection [(3 − d)u·p − 2(k·u)(k·p)/kk]/pp of the self-energy numerator on p̂ equals −[pp/kk + d − 3 − (d − 2)kk/pp]/2. -/
theorem self_energy_numerator_projected_on_p (eps kk pp d : ℝ) (heps : 0 < eps) (hkk : 0 < kk) (hpp : 0 < pp) (ed : d = 4 - 2 * eps) :
    ((3 - d) * (pp - kk) / 2 - 2 * ((kk - pp) / 2) * (((-kk) - pp) / 2) / kk) / pp = (-(pp / kk + d - 3 - (d - 2) * kk / pp)) / 2 := by
  subst ed
  field_simp
  ring

/-- The expression (d − 2)(s − 1)/(2s(d − s − 1)), which gives Σ_V/Σ_S for an insertion proportional to (M²/k²)^(s−1), equals eps(1 − eps)/((1 + eps)(2 − 3eps)) at the one-loop vacuum-polarisation value s = 1 + eps, for positive eps and nonzero denominators. -/
theorem vector_to_scalar_ratio_at_one_loop_insertion (eps : ℝ) (heps : 0 < eps) (hne : 2 * (1 + eps) * (4 - 2 * eps - (1 + eps) - 1) ≠ 0)
    (hne1 : (1 + eps) * (2 - 3 * eps) ≠ 0) :
    (4 - 2 * eps - 2) * (1 + eps - 1) / (2 * (1 + eps) * (4 - 2 * eps - (1 + eps) - 1)) = eps * (1 - eps) / ((1 + eps) * (2 - 3 * eps)) := by
  field_simp
  ring

end AlgebraicStepsForTwoTwoLoop
